import Mathlib

/-!
# Lowest levels of two electrons in a periodic cube with seven plane waves

Two electrons and a neutralising background occupy a periodic cube of side L (Hartree atomic units), with the Coulomb interaction scaled by λ. The orbitals are seven plane waves: k = 0 and the six wave vectors of length 2π/L. Energies are measured in units of Δ = 4π²/L², from the constant energy of interaction with the periodic images and their background. The dimensionless coupling is x = λL/(4π³), assumed positive.

The two singlets with zero total momentum and full cubic symmetry give a 2×2 Hamiltonian block with diagonal entries 0 and Dx = 1 + 9x/4 and off-diagonal entry √6·x. Its eigenvalues differ by Sx = √(Dx² + 24x²), and the lower one is fx = (Dx − Sx)/2. The lowest level outside the block is 1/2 − x. These expressions are taken as given; the theorems are the two algebraic steps for showing that fx lies below that level.
-/

open Real

namespace LowestLevelsOfTwoElectronsIn

/-- The lowest level outside the block, 1/2 − x, minus the block's lower eigenvalue fx equals (Sx − 17x/4)/2. -/
theorem gap_to_lowest_outside_level_eq (x Dx Sx fx : ℝ) (hx : 0 < x) (eDx : Dx = 1 + 9 * x / 4)
    (eSx : Sx = √(Dx ^ 2 + 24 * x ^ 2)) (efx : fx = (Dx - Sx) / 2) :
    1 / 2 - x - fx = (Sx - 17 * x / 4) / 2 := by
  subst efx eSx eDx
  ring

/-- The square of the block's level splitting Sx exceeds the square of 17x/4 by 1 + 9x/2 + 11x². -/
theorem splitting_sq_sub_threshold_sq_eq_polynomial (x Dx Sx : ℝ) (hx : 0 < x) (eDx : Dx = 1 + 9 * x / 4) (eSx : Sx = √(Dx ^ 2 + 24 * x ^ 2)) :
    Sx ^ 2 - (17 * x / 4) ^ 2 = 1 + 9 * x / 2 + 11 * x ^ 2 := by
  subst eSx eDx
  rw [Real.sq_sqrt (by positivity)]
  ring

end LowestLevelsOfTwoElectronsIn
